import Mathlib

/-!
# Ground-state energy of the Coqblin–Schrieffer model with one conduction orbital

An impurity orbital f and one zero-energy conduction orbital ψ, each with n flavours, interact through H = −(j/n)S₋S₊, with coupling j > 0, S₊ = Σ_α f†_α ψ_α and S₋ = S₊†. There are k impurity electrons and m conduction electrons; s = k/n is the impurity filling, 0 < s < 1.

The following are taken as premises. S₊, S₋ and S_z = (k − m)/2 form an angular momentum, so S₋S₊ = (S − S_z)(S + S_z + 1). The largest allowed S is (k + m)/2 for m ≤ n − k and n − (k + m)/2 otherwise. The ground state lies at m = n − k. The Read–Newns saddle-point energy per flavour is ε = −js(1 − s). The theorems are algebraic identities in positive real variables.
-/

open Real

namespace GroundStateEnergyOfTheCoqblin

/-- For S = (k + m)/2 and S_z = (k − m)/2, the value (S − S_z)(S + S_z + 1) of S₋S₊ equals m(k + 1). -/
theorem ladder_product_at_max_spin_up_to_half_total_filling (k m : ℝ) (hk : 0 < k) (hm : 0 < m) :
    ((k + m) / 2 - (k - m) / 2) * ((k + m) / 2 + (k - m) / 2 + 1) = m * (k + 1) := by
  ring

/-- For S = n − (k + m)/2 and S_z = (k − m)/2, the value (S − S_z)(S + S_z + 1) of S₋S₊ equals (n − k)(n − m + 1). -/
theorem ladder_product_at_max_spin_above_half_total_filling (n k m : ℝ) (hn : 0 < n) (hk : 0 < k) (hm : 0 < m) :
    (n - (k + m) / 2 - (k - m) / 2) * (n - (k + m) / 2 + (k - m) / 2 + 1) = (n - k) * (n - m + 1) := by
  ring

/-- With k = sn impurity electrons, the ground-state energy expression −(j/n)(n − k)(k + 1) equals the total saddle-point energy nε = −njs(1 − s) minus j(1 − s). -/
theorem ground_energy_eq_saddle_point_energy_plus_correction (j n s : ℝ) (hj : 0 < j) (hn : 0 < n) (hs : 0 < s) :
    (-(j / n)) * (n - s * n) * (s * n + 1) = (-n) * j * s * (1 - s) - j * (1 - s) := by
  field_simp
  ring

end GroundStateEnergyOfTheCoqblin
